import Mathlib

/-!
# Pressure and density of associating hydrogen fluoride vapour

Hydrogen fluoride vapour at temperature T is modelled as an ideal mixture of HF, (HF)₂ and (HF)₃ in chemical equilibrium. The symbol z is the number density of monomers. The symbols k2 and k3 are the concentration equilibrium constants for forming dimers and trimers from monomers, so the number densities of dimers and trimers are k2·z² and k3·z³.

The three number densities add up to p/(kT) = z + k2·z² + k3·z³, where p is the pressure and k is Boltzmann's constant. The number density of HF units, free or bound, is n = z + 2·k2·z² + 3·k3·z³. The compressibility factor is Z = p/(nkT). In the model without trimers, the terms with k3 are dropped. These expressions are taken as premises. The derivative is with respect to z at fixed k2 and k3.
-/

open Real

namespace PressureAndDensityOfAssociatingHydrogen

/-- For positive z, k2 and k3, z times the derivative of p/(kT) = z + k2·z² + k3·z³ with respect to z equals z + 2·k2·z² + 3·k3·z³, the number density of HF units. -/
theorem monomer_density_mul_deriv_total_density_eq_unit_density (z k2 k3 : ℝ) (hz : 0 < z) (hk2 : 0 < k2) (hk3 : 0 < k3) :
    z * deriv (fun z ↦ z + k2 * z ^ 2 + k3 * z ^ 3) z = z + 2 * k2 * z ^ 2 + 3 * k3 * z ^ 3 := by
  have hder : HasDerivAt (fun z ↦ z + k2 * z ^ 2 + k3 * z ^ 3) _ z :=
    ((hasDerivAt_id' _).fun_add (((hasDerivAt_id' _).fun_pow 2).const_mul k2)).fun_add (((hasDerivAt_id' _).fun_pow 3).const_mul k3)
  rw [hder.deriv]
  ring

/-- For a mixture of monomers and dimers only, with positive z and k2, the compressibility factor Z = (z + k2·z²)/(z + 2·k2·z²) equals ½[1 + 1/(1 + 2·k2·z)]. -/
theorem compressibility_factor_without_trimers (z k2 : ℝ) (hz : 0 < z) (hk2 : 0 < k2) :
    (z + k2 * z ^ 2) / (z + 2 * k2 * z ^ 2) = (1 + 1 / (1 + 2 * k2 * z)) / 2 := by
  field_simp
  ring

end PressureAndDensityOfAssociatingHydrogen
